import Mathlib

/-!
# Particle content of a metal deposit fed by sedimentation

Metal is deposited on an upward-facing horizontal cathode from a dilute suspension of equal rigid spheres. The spheres settle at the Stokes velocity through a steady liquid film, and the pore-free deposit retains every sphere that touches it.

z is the height above the growing surface, w the settling velocity, d the diffusivity of the spheres, and j the particle volume that moves toward the cathode per area and time. p is the particle volume fraction in the bath, m the metal volume deposited per area and time, r the sphere radius, and k = w/r² the settling velocity divided by the squared radius.

For the deposit composition, Brownian diffusion is neglected. Particles then arrive with the volume w·p per area and time, and their volume fraction in the deposit is w·p/(w·p + m).
-/

open Real

namespace ParticleContentOfAMetalDeposit

/-- For the particle volume fraction (j/w)·(1 − exp(−w·z/d)) in the film, the settling flux and the diffusion flux toward the cathode add up to j at every height z above the surface. -/
theorem film_profile_carries_constant_flux (z w d j : ℝ) (hz : 0 < z) (hw : 0 < w) (hd : 0 < d) (hj : 0 < j) :
    w * (j / w * (1 - exp ((-w) * z / d))) + d * deriv (fun z ↦ j / w * (1 - exp ((-w) * z / d))) z = j := by
  have hder : HasDerivAt (fun z ↦ j / w * (1 - exp ((-w) * z / d))) _ z :=
    ((((hasDerivAt_id' _).const_mul (-w)).div_const d).exp.const_sub 1).const_mul (j / w)
  rw [hder.deriv]
  field_simp
  ring

/-- The derivative of the logarithm of the deposit's particle fraction with respect to the logarithm of the sphere radius, at fixed k, p and m, is twice the metal volume fraction of the deposit. -/
theorem log_particle_fraction_deriv_log_radius (p m r k : ℝ) (hp : 0 < p) (hm : 0 < m) (hr : 0 < r) (hk : 0 < k) :
    r * deriv (fun r ↦ log (k * r ^ 2 * p / (k * r ^ 2 * p + m))) r = 2 * m / (k * r ^ 2 * p + m) := by
  have hder : HasDerivAt (fun r ↦ log (k * r ^ 2 * p / (k * r ^ 2 * p + m))) _ r :=
    (((((hasDerivAt_id' _).fun_pow 2).const_mul k).mul_const p).fun_div (((((hasDerivAt_id' _).fun_pow 2).const_mul k).mul_const p).add_const m) (by positivity)).log (by positivity)
  rw [hder.deriv]
  field_simp
  ring

/-- The derivative of the logarithm of the deposit's particle fraction with respect to the logarithm of the metal volume deposited per area and time, at fixed w and p, is minus the metal volume fraction of the deposit. -/
theorem log_particle_fraction_deriv_log_metal_rate (w p m : ℝ) (hw : 0 < w) (hp : 0 < p) (hm : 0 < m) :
    m * deriv (fun m ↦ log (w * p / (w * p + m))) m = (-m) / (w * p + m) := by
  have hder : HasDerivAt (fun m ↦ log (w * p / (w * p + m))) _ m :=
    ((hasDerivAt_const _ (w * p)).fun_div ((hasDerivAt_id' _).const_add (w * p)) (by positivity)).log (by positivity)
  rw [hder.deriv]
  field_simp
  ring

end ParticleContentOfAMetalDeposit
